import Mathlib

/-!
# Ion sputtering of a two-species target: collision energy and surface-layer balance

Ions sputter a target of atomic species A and B through classical, nonrelativistic, elastic binary collisions. In a collision, an atom of mass Mi and speed sp strikes a resting atom of mass Mj, so their centre of mass moves with speed Mi·sp/(Mi + Mj).

The uniform surface layer has atomic fractions ca of A and 1 − ca of B; the bulk has fractions cbulk and 1 − cbulk. The partial yields YA and YB are the mean numbers of A and B atoms ejected per incident ion. The preferential sputtering ratio is rr = (YA/ca)/(YB/(1 − ca)), so YA appears as YB·rr·ca/(1 − ca). The layer holds a fixed number of atoms, its losses being replaced from the bulk with no other exchange. Its net gain of A atoms per ion is therefore (YA + YB)·cbulk − YA.
-/

open Real

namespace IonSputteringOfATwoSpecies

/-- When a moving atom strikes a resting one, its kinetic energy Mi·sp²/2 minus the kinetic energy of the centre-of-mass motion, which leaves the energy of relative motion, equals the fraction Mj/(Mi + Mj) of Mi·sp²/2. -/
theorem kinetic_energy_minus_centre_of_mass_energy (Mi Mj sp : ℝ) (hMi : 0 < Mi) (hMj : 0 < Mj) (hsp : 0 < sp) :
    Mi * sp ^ 2 / 2 - (Mi + Mj) / 2 * (Mi * sp / (Mi + Mj)) ^ 2 = Mj / (Mi + Mj) * Mi * sp ^ 2 / 2 := by
  field_simp
  ring

/-- For positive fractions ca and cbulk different from 1, the surface layer's net gain of A atoms per ion equals YB·(1 − cbulk) times the difference between the bulk A-to-B ratio cbulk/(1 − cbulk) and the sputtered A-to-B ratio rr·ca/(1 − ca). -/
theorem surface_layer_net_gain_factorization (rr YB ca cbulk : ℝ) (hrr : 0 < rr) (hYB : 0 < YB) (hca : 0 < ca) (hcbulk : 0 < cbulk)
    (hne : 1 - ca ≠ 0) (hne1 : 1 - cbulk ≠ 0) :
    (YB * rr * ca / (1 - ca) + YB) * cbulk - YB * rr * ca / (1 - ca) = YB * (1 - cbulk) * (cbulk / (1 - cbulk) - rr * ca / (1 - ca)) := by
  field_simp
  ring

end IonSputteringOfATwoSpecies
